import Mathlib

/-!
# Flux transformer coupled to a SQUID, and sheet current around a circular hole

A closed superconducting circuit of pickup coil (inductance lp, including leads) and input coil (inductance li) conserves its flux and couples to a SQUID loop with unscreened inductance ls and circulating current js. Inductances are constant; input coil and SQUID have mutual inductance −kk·√(li·ls), with coupling coefficient kk; u = li/lp. The applied flux pa reaches only the pickup coil, whose area times turns is ap. The SQUID receives the signal flux kk·√(li·ls)·pa/(li+lp), proportional to the transfer factor η = 2√u/(1+u). The energy resolution en is the SQUID's flux-noise spectral density divided by 2·ls.

The last two theorems concern a thin conducting sheet with a circular hole of radius aa, at low frequency. In polar coordinates (radius rho, angle th), the sheet current, in units of the distant uniform current, is the gradient of ψ = (rho+aa²/rho)·sin(th).
-/

open Real

namespace FluxTransformerCoupledToASquid

/-- When the transformer carries the screening current kk·√(li·ls)·js/(li+lp), its value at zero applied flux, the magnetic energy of transformer and SQUID together equals js²/2 times the screened inductance ls·(1 − kk²·li/(li+lp)). -/
theorem magnetic_energy_eq_screened_inductance_energy (li lp ls js kk : ℝ) (hli : 0 < li) (hlp : 0 < lp) (hls : 0 < ls) (hjs : 0 < js)
    (hkk : 0 < kk) :
    (li + lp) * (kk * √(li * ls) * js / (li + lp)) ^ 2 / 2 - kk * √(li * ls) * (kk * √(li * ls) * js / (li + lp)) * js + ls * js ^ 2 / 2 = ls * (1 - kk ^ 2 * li / (li + lp)) * js ^ 2 / 2 := by
  field_simp
  rw [Real.sq_sqrt (by positivity)]
  ring

/-- For every positive inductance ratio u, the transfer factor η falls short of 1 by exactly (1 − √u)²/(1+u). -/
theorem one_sub_transfer_factor_eq_square_ratio (u : ℝ) (hu : 0 < u) :
    1 - 2 * √u / (1 + u) = (1 - √u) ^ 2 / (1 + u) := by
  grind

/-- With a matched input coil, li = lp, the screened SQUID inductance is ls·(1 − kk²/2). -/
theorem screened_inductance_with_matched_input_coil (lp ls kk : ℝ) (hlp : 0 < lp) (hls : 0 < ls) (hkk : 0 < kk) :
    ls * (1 - kk ^ 2 * lp / (lp + lp)) = ls * (1 - kk ^ 2 / 2) := by
  field_simp
  ring

/-- For li = lp, the signal energy at the SQUID, the squared signal flux divided by 2·ls, is the fraction kk²/4 of pa²/(2·lp), the screening energy of the pickup coil closed on itself. -/
theorem matched_signal_energy_fraction (lp ls pa kk : ℝ) (hlp : 0 < lp) (hls : 0 < ls) (hpa : 0 < pa) (hkk : 0 < kk) :
    (kk * √(lp * ls) * pa / (lp + lp)) ^ 2 / (2 * ls) = kk ^ 2 / 4 * pa ^ 2 / (2 * lp) := by
  field_simp
  rw [Real.sq_sqrt (by positivity)]
  ring

/-- With li = u·lp, the spectral density of the equivalent field noise, 2·en·(li+lp)²/(kk²·li·ap²), equals 8·en·lp/(kk²·ap²·η²). -/
theorem field_noise_in_terms_of_transfer_factor (lp en ap u kk : ℝ) (hlp : 0 < lp) (hen : 0 < en) (hap : 0 < ap) (hu : 0 < u)
    (hkk : 0 < kk) :
    2 * en * (u * lp + lp) ^ 2 / (kk ^ 2 * (u * lp) * ap ^ 2) = 8 * en * lp / (kk ^ 2 * ap ^ 2 * (2 * √u / (1 + u)) ^ 2) := by
  field_simp
  rw [Real.sq_sqrt (by positivity)]
  ring

/-- At the rim of the hole, rho = aa, the radial sheet current ∂ψ/∂rho is zero at every angle th > 0. -/
theorem radial_current_vanishes_at_hole_rim (aa th : ℝ) (haa : 0 < aa) (hth : 0 < th) :
    deriv (fun rho ↦ (rho + aa ^ 2 / rho) * sin th) aa = 0 := by
  have hder : HasDerivAt (fun rho ↦ (rho + aa ^ 2 / rho) * sin th) _ aa :=
    ((hasDerivAt_id' _).fun_add ((hasDerivAt_const _ (aa ^ 2)).fun_div (hasDerivAt_id' _) (by positivity))).mul_const (sin th)
  rw [hder.deriv]
  field_simp
  ring

/-- At the rim of the hole, the tangential sheet current (1/aa)·∂ψ/∂th equals 2·cos(th), in units of the distant uniform current, at every angle th > 0. -/
theorem tangential_current_at_hole_rim_eq_two_cos (aa th : ℝ) (haa : 0 < aa) (hth : 0 < th) :
    deriv (fun th ↦ (aa + aa ^ 2 / aa) * sin th) th / aa = 2 * cos th := by
  have hder : HasDerivAt (fun th ↦ (aa + aa ^ 2 / aa) * sin th) _ th :=
    (hasDerivAt_id' _).sin.const_mul (aa + aa ^ 2 / aa)
  rw [hder.deriv]
  field_simp
  ring

end FluxTransformerCoupledToASquid
